import Mathlib

/-!
# Etched edge and linewidth bias at a diffuse block copolymer interface

A block copolymer film of thickness hh on a non-etching substrate is etched vertically for a time tt. At position x across an interface of width Dl, the mask block's volume fraction is φ = (1+tanh(2x/Dl))/2, independent of depth and time. The local etch rate is rm·(1−φ)+rs·φ, where the constants rm > rs > 0 are the rates of the pure removed block and the pure mask block, respectively.

For hh/rm < tt < hh/rs, the edge between bare substrate and remaining film lies at x = (Dl/4)·ln((rm·tt−hh)/(hh−rs·tt)). With selectivity SS = rm/rs and fractional overetch ee = rm·tt/hh−1, a mask line's base width exceeds the distance between its two interface midpoints by the bias b = −(Dl/2)·ln(SS·ee/(SS−1−ee)), for 0 < ee < SS−1. The theorems are algebra and calculus steps within this model.
-/

open Real

namespace EtchedEdgeAndLinewidthBiasAt

/-- The expression hh·(rm−rs)/((rm·tt−hh)·(hh−rs·tt)), which is the edge velocity divided by Dl/4, splits into the partial fractions rm/(rm·tt−hh) + rs/(hh−rs·tt) away from its poles. -/
theorem edge_velocity_partial_fractions (rm rs hh tt : ℝ) (hrm : 0 < rm) (hrs : 0 < rs) (hhh : 0 < hh) (htt : 0 < tt)
    (hne : (rm * tt - hh) * (hh - rs * tt) ≠ 0) (hne1 : rm * tt - hh ≠ 0)
    (hne2 : hh - rs * tt ≠ 0) :
    hh * (rm - rs) / ((rm * tt - hh) * (hh - rs * tt)) = rm / (rm * tt - hh) + rs / (hh - rs * tt) := by
  field_simp
  ring

/-- At the time t₀ = 2·hh/(rm+rs), when the interface midpoint clears, the nominal etch depth rm·t₀ of the pure removed block exceeds the film thickness by hh·(rm−rs)/(rm+rs). -/
theorem removed_block_excess_etch_depth_at_midpoint_clearing (rm rs hh : ℝ) (hrm : 0 < rm) (hrs : 0 < rs) (hhh : 0 < hh) :
    rm * (2 * hh / (rm + rs)) - hh = hh * (rm - rs) / (rm + rs) := by
  field_simp
  ring

/-- At the time t₀ = 2·hh/(rm+rs), the remaining height hh − rs·t₀ of the pure mask block equals hh·(rm−rs)/(rm+rs). -/
theorem mask_height_at_midpoint_clearing (rm rs hh : ℝ) (hrm : 0 < rm) (hrs : 0 < rs) (hhh : 0 < hh) :
    hh - rs * (2 * hh / (rm + rs)) = hh * (rm - rs) / (rm + rs) := by
  field_simp
  ring

/-- The expression (tt/hh−1/rm)/(1/rs−tt/hh), which is the ratio φ/(1−φ) at the edge if reciprocal rates are mixed linearly instead, equals rs/rm times (rm·tt−hh)/(hh−rs·tt), the ratio for linearly mixed rates. -/
theorem edge_composition_ratio_for_reciprocal_mixing (rm rs hh tt : ℝ) (hrm : 0 < rm) (hrs : 0 < rs) (hhh : 0 < hh) (htt : 0 < tt)
    (hne : 1 / rs - tt / hh ≠ 0) (hne1 : hh - rs * tt ≠ 0) :
    (tt / hh - 1 / rm) / (1 / rs - tt / hh) = rs / rm * (rm * tt - hh) / (hh - rs * tt) := by
  field_simp

/-- At the overetch ee = (SS−1)/(SS+1), the argument SS·ee/(SS−1−ee) of the logarithm in the bias equals 1, provided its denominator is nonzero. -/
theorem bias_log_argument_eq_one_at_zero_bias_overetch (SS : ℝ) (hSS : 0 < SS) (hne : SS - 1 - (SS - 1) / (SS + 1) ≠ 0) :
    SS * ((SS - 1) / (SS + 1)) / (SS - 1 - (SS - 1) / (SS + 1)) = 1 := by
  grind

/-- At fixed interface width and selectivity, the derivative of the bias with respect to the overetch ee is −(Dl/2)·(SS−1)/(ee·(SS−1−ee)), for positive ee ≠ SS−1. -/
theorem bias_derivative_with_respect_to_overetch (Dl SS ee : ℝ) (hDl : 0 < Dl) (hSS : 0 < SS) (hee : 0 < ee) (hne : SS - 1 - ee ≠ 0)
    (hne1 : ee * (SS - 1 - ee) ≠ 0) :
    deriv (fun ee ↦ (-(Dl / 2)) * log (SS * ee / (SS - 1 - ee))) ee = (-(Dl / 2)) * (SS - 1) / (ee * (SS - 1 - ee)) := by
  have hder : HasDerivAt (fun ee ↦ (-(Dl / 2)) * log (SS * ee / (SS - 1 - ee))) _ ee :=
    ((((hasDerivAt_id' _).const_mul SS).fun_div ((hasDerivAt_id' _).const_sub (SS - 1)) hne).log (by positivity)).const_mul (-(Dl / 2))
  rw [hder.deriv]
  field_simp
  ring

/-- At ee = (SS−1)/2, with SS ≠ 1, the derivative of the bias with respect to the overetch equals −2·Dl/(SS−1). -/
theorem bias_derivative_at_middle_of_overetch_range (Dl SS : ℝ) (hDl : 0 < Dl) (hSS : 0 < SS) (hne : SS - 1 - (SS - 1) / 2 ≠ 0)
    (hne1 : SS - 1 ≠ 0) :
    deriv (fun ee ↦ (-(Dl / 2)) * log (SS * ee / (SS - 1 - ee))) ((SS - 1) / 2) = (-2) * Dl / (SS - 1) := by
  have hder : HasDerivAt (fun ee ↦ (-(Dl / 2)) * log (SS * ee / (SS - 1 - ee))) _ ((SS - 1) / 2) :=
    ((((hasDerivAt_id' _).const_mul SS).fun_div ((hasDerivAt_id' _).const_sub (SS - 1)) (by positivity)).log (by positivity)).const_mul (-(Dl / 2))
  rw [hder.deriv]
  field_simp
  ring

end EtchedEdgeAndLinewidthBiasAt
